import Mathlib

/-!
# Growth law and mean etch rate in the cyclic etching of HfO₂

In each cycle, HF converts HfO₂ to a depth x, measured in the original oxide, into a fluoride layer of thickness b·x. Removal then takes away the whole layer and no unconverted oxide. The same HF flux passes through the outer surface (transfer coefficient hg), the layer (diffusivity D) and the interface with the oxide (first-order rate constant k). C0 is the HF concentration in the fluoride that would be in equilibrium with the gas, and nF is the number of HF molecules consumed per unit volume of oxide.

The growth parameters are the length A = (2D/b)(1/hg + 1/k) and B = 2·D·C0/(b·nF), a length squared per time. Conversion from zero depth to x takes the time (x² + A·x)/B. All other parts of the cycle take the fixed time t0.
-/

open Real

namespace GrowthLawAndMeanEtchRate

/-- The conversion rate of the oxide, given as the HF flux through surface, layer and interface divided by nF, equals B/(2x + A), with A and B written out in terms of the transport and reaction constants. -/
theorem conversion_rate_eq_growth_law_form (x hg k D b C0 nF : ℝ) (hx : 0 < x) (hhg : 0 < hg) (hk : 0 < k) (hD : 0 < D) (hb : 0 < b)
    (hC0 : 0 < C0) (hnF : 0 < nF) :
    C0 / nF / (1 / hg + 1 / k + b * x / D) = 2 * D * C0 / (b * nF) / (2 * x + 2 * D / b * (1 / hg + 1 / k)) := by
  field_simp
  ring

/-- The derivative of the mean etch rate with respect to the depth x converted per cycle is B(B·t0 − x²)/(x² + A·x + B·t0)². -/
theorem deriv_mean_etch_rate_wrt_depth (x A B t0 : ℝ) (hx : 0 < x) (hA : 0 < A) (hB : 0 < B) (ht0 : 0 < t0) :
    deriv (fun x ↦ x / ((x ^ 2 + A * x) / B + t0)) x = B * (B * t0 - x ^ 2) / (x ^ 2 + A * x + B * t0) ^ 2 := by
  have hder : HasDerivAt (fun x ↦ x / ((x ^ 2 + A * x) / B + t0)) _ x :=
    (hasDerivAt_id' _).fun_div (((((hasDerivAt_id' _).fun_pow 2).fun_add ((hasDerivAt_id' _).const_mul A)).div_const B).add_const t0) (by positivity)
  rw [hder.deriv]
  field_simp
  ring

end GrowthLawAndMeanEtchRate
